import Mathlib

/-!
# Thermoelastic bending of a beam: stress, entropy, heat capacity and temperature profile

A slender, linearly thermoelastic beam of thickness hs is bent at angular frequency ω; heat flows only across the thickness, with insulated faces at z = ±hs/2. Es is the isothermal Young's modulus, als the linear expansion coefficient, Cs the heat capacity per volume at fixed axial strain, Ts the rest temperature, th (or ths) the departure from it, ea and sg the axial strain and stress, Ks the curvature, and Dels = Es·als²·Ts/Cs the relaxation strength. The free energy per volume is ψ = Es·ea²/2 − Es·als·ea·th − Cs·th²/(2Ts). The temperature profile is ths = −(Dels/als)·Ks·gs, with gs = z − (hs/p)·sinh(p·z/hs)/cosh(p/2). Physically p² = iω·hs²/D, with D the thermal diffusivity; the theorems take p real and positive. ns is the number of an odd thermal mode, and x = (ωτ₁)², with τ₁ = hs²/(π²D) the first mode's decay time.
-/

open Real

namespace ThermoelasticBendingOfABeamStress

/-- The axial stress, the derivative of the free energy ψ with respect to the strain ea at fixed temperature, equals Es·(ea − als·th). -/
theorem stress_from_free_energy (Es als Cs Ts ea th : ℝ) (hEs : 0 < Es) (hals : 0 < als) (hCs : 0 < Cs) (hTs : 0 < Ts)
    (hea : 0 < ea) (hth : 0 < th) :
    deriv (fun ea ↦ Es * ea ^ 2 / 2 - Es * als * ea * th - Cs * th ^ 2 / (2 * Ts)) ea = Es * (ea - als * th) := by
  have hder : HasDerivAt (fun ea ↦ Es * ea ^ 2 / 2 - Es * als * ea * th - Cs * th ^ 2 / (2 * Ts)) _ ea :=
    (((((hasDerivAt_id' _).fun_pow 2).const_mul Es).div_const 2).fun_sub (((hasDerivAt_id' _).const_mul (Es * als)).mul_const th)).sub_const (Cs * th ^ 2 / (2 * Ts))
  rw [hder.deriv]
  ring

/-- The entropy change per volume, minus the derivative of the free energy ψ with respect to th at fixed strain, equals Es·als·ea + Cs·th/Ts. -/
theorem entropy_from_free_energy (Es als Cs Ts ea th : ℝ) (hEs : 0 < Es) (hals : 0 < als) (hCs : 0 < Cs) (hTs : 0 < Ts)
    (hea : 0 < ea) (hth : 0 < th) :
    -deriv (fun th ↦ Es * ea ^ 2 / 2 - Es * als * ea * th - Cs * th ^ 2 / (2 * Ts)) th = Es * als * ea + Cs * th / Ts := by
  have hder : HasDerivAt (fun th ↦ Es * ea ^ 2 / 2 - Es * als * ea * th - Cs * th ^ 2 / (2 * Ts)) _ th :=
    (((hasDerivAt_id' _).const_mul (Es * als * ea)).const_sub (Es * ea ^ 2 / 2)).fun_sub ((((hasDerivAt_id' _).fun_pow 2).const_mul Cs).div_const (2 * Ts))
  rw [hder.deriv]
  ring

/-- With the strain written as sg/Es + als·th, Ts times the temperature derivative of the entropy per volume at fixed stress sg equals Cs·(1 + Dels). This is the heat capacity per volume at fixed stress. -/
theorem heat_capacity_at_fixed_stress (Es als Cs Ts th sg Dels : ℝ) (hEs : 0 < Es) (hals : 0 < als) (hCs : 0 < Cs)
    (hTs : 0 < Ts) (hth : 0 < th) (hsg : 0 < sg) (eDels : Dels = Es * als ^ 2 * Ts / Cs) :
    Ts * deriv (fun th ↦ Es * als * (sg / Es + als * th) + Cs * th / Ts) th = Cs * (1 + Dels) := by
  subst eDels
  have hder : HasDerivAt (fun th ↦ Es * als * (sg / Es + als * th) + Cs * th / Ts) _ th :=
    ((((hasDerivAt_id' _).const_mul als).const_add (sg / Es)).const_mul (Es * als)).fun_add (((hasDerivAt_id' _).const_mul Cs).div_const Ts)
  rw [hder.deriv]
  field_simp
  ring

/-- For the bending strain Ks·z and the temperature departure ths = −(Dels/als)·Ks·gs, with p real and positive, the axial stress Es·(Ks·z − als·ths) equals Es·Ks·(z + Dels·gs). -/
theorem bending_stress_in_terms_of_temperature_profile (z hs p Es als Cs Ts Ks Dels gs ths : ℝ) (hhs : 0 < hs) (hp : 0 < p) (hEs : 0 < Es)
    (hals : 0 < als) (hCs : 0 < Cs) (hTs : 0 < Ts) (hKs : 0 < Ks)
    (eDels : Dels = Es * als ^ 2 * Ts / Cs)
    (egs : gs = z - hs / p * sinh (p * z / hs) / cosh (p / 2))
    (eths : ths = (-(Dels / als)) * Ks * gs) :
    Es * (Ks * z - als * ths) = Es * Ks * (z + Dels * gs) := by
  subst eths egs eDels
  field_simp
  ring

/-- The factor (1 + x)/(ns⁴ + x), which gives the frequency dependence of the loss of mode ns relative to the single-mode Zener loss, has the derivative (ns⁴ − 1)/(ns⁴ + x)² with respect to x. -/
theorem derivative_of_mode_loss_ratio_factor (x ns : ℝ) (hx : 0 < x) (hns : 0 < ns) :
    deriv (fun x ↦ (1 + x) / (ns ^ 4 + x)) x = (ns ^ 4 - 1) / (ns ^ 4 + x) ^ 2 := by
  have hder : HasDerivAt (fun x ↦ (1 + x) / (ns ^ 4 + x)) _ x :=
    ((hasDerivAt_id' _).const_add 1).fun_div ((hasDerivAt_id' _).const_add (ns ^ 4)) (by positivity)
  rw [hder.deriv]
  ring

/-- For real positive p, the profile z − (hs/p)·sinh(p·z/hs)/cosh(p/2) has zero derivative with respect to z at the face z = hs/2, written as slope + 1 = 1. This is the condition that this face is insulated. -/
theorem temperature_profile_slope_vanishes_at_upper_face (hs p : ℝ) (hhs : 0 < hs) (hp : 0 < p) :
    deriv (fun z ↦ z - hs / p * sinh (p * z / hs) / cosh (p / 2)) (hs / 2) + 1 = 1 := by
  have hder : HasDerivAt (fun z ↦ z - hs / p * sinh (p * z / hs) / cosh (p / 2)) _ (hs / 2) :=
    (hasDerivAt_id' _).fun_sub (((((hasDerivAt_id' _).const_mul p).div_const hs).sinh.const_mul (hs / p)).div_const (cosh (p / 2)))
  rw [hder.deriv]
  field_simp
  ring

end ThermoelasticBendingOfABeamStress
